import Mathlib

/-!
# Planar hydrogen-like donor: so(3) invariant and Runge–Lenz lowering

A spinless electron in a plane is bound to a charge Ze. In effective Hartree and Bohr units, H = p²/2 − Z/r, where r is the distance from the charge. On a bound level, the angular momentum L_z and the Runge–Lenz components A_x, A_y divided by √(−2E) form an so(3) algebra with invariant J² = −1/4 − Z²/(2E), where E is the energy. Here j labels the multiplet and Ej is its energy.

The lowering operator A₋ = A_x − iA_y takes f(r)·exp(imφ) to [(m − 1/2)(f′ + mf/r) − Zf]·exp(i(m − 1)φ), with f′ = df/dr. This action and the expression for J² are taken as premises. For Z = 1 and j = 1, f11 and f10 are the values at r of the unnormalized radial functions with m = 1 and m = 0.
-/

open Real

namespace PlanarHydrogenLikeDonorSoInvariant

/-- For Z > 0 and j + 1/2 ≠ 0, at the energy Ej = −Z²/(2(j + 1/2)²) the invariant −1/4 − Z²/(2Ej) equals j(j + 1). -/
theorem so3_invariant_at_level_energy (Z j Ej : ℝ) (hZ : 0 < Z) (hne : 2 * (j + 1 / 2) ^ 2 ≠ 0) (hne1 : 2 * Ej ≠ 0)
    (eEj : Ej = (-Z ^ 2) / (2 * (j + 1 / 2) ^ 2)) :
    (-1) / 4 - Z ^ 2 / (2 * Ej) = j * (j + 1) := by
  subst eEj
  field_simp
  ring

/-- For r > 0, the radial action of A₋ at Z = 1 and m = 1, f ↦ (f′ + f/r)/2 − f, takes f11 = r·exp(−2r/3) to f10 = (1 − 4r/3)·exp(−2r/3). -/
theorem lowering_m_one_radial_function_gives_m_zero (r f10 f11 : ℝ) (hr : 0 < r) (ef10 : f10 = (1 - 4 * r / 3) * exp ((-2) * r / 3))
    (ef11 : f11 = r * exp ((-2) * r / 3)) :
    (deriv (fun r ↦ r * exp ((-2) * r / 3)) r + f11 / r) / 2 - f11 = f10 := by
  subst ef11 ef10
  have hder : HasDerivAt (fun r ↦ r * exp ((-2) * r / 3)) _ r :=
    (hasDerivAt_id' _).fun_mul (((hasDerivAt_id' _).const_mul (-2)).div_const 3).exp
  rw [hder.deriv]
  field_simp
  ring

end PlanarHydrogenLikeDonorSoInvariant
